import Mathlib

/-!
# Steady states of an isothermal flow reactor with site-blocking TaCl₅

TaCl₅ reacts with excess ammonia on a surface in an isothermal, perfectly mixed reactor with equal inlet and outlet volumetric flow Q. Both adsorb on the same sites in Langmuir equilibrium, and the rate per area is ks times the product of their coverages. P is the TaCl₅ partial pressure in the reactor, KT its adsorption constant, and n the ammonia adsorption constant times the ammonia pressure. The rate is kP/(1 + KP)², with K = KT/(1 + n).

Further, x is P divided by the feed partial pressure P_in, b = K·P_in and y = K·P. The Damköhler number is AkRT/Q, with surface area A, gas constant R and temperature T; w is its prescribed value and D the value that makes x a steady state. bf is the value of b at which the net supply line touches the consumption curve at y.
-/

open Real

namespace SteadyStatesOfAnIsothermalFlow

/-- The surface rate for competitive adsorption of TaCl₅ and ammonia equals kP/(1 + KP)², with k = ks·KT·n/(1 + n)² and K = KT/(1 + n). -/
theorem langmuir_rate_eq_effective_rate_law (n P KT ks : ℝ) (hn : 0 < n) (hP : 0 < P) (hKT : 0 < KT) (hks : 0 < ks) :
    ks * KT * P * n / (1 + n + KT * P) ^ 2 = ks * KT * n / (1 + n) ^ 2 * P / (1 + KT * P / (1 + n)) ^ 2 := by
  field_simp

/-- The derivative with respect to x of the steady-state Damköhler number (1 − x)(1 + bx)²/x is −(1 + bx)(2bx² − bx + 1)/x². -/
theorem deriv_steady_state_damkohler (x b : ℝ) (hx : 0 < x) (hb : 0 < b) :
    deriv (fun x ↦ (1 - x) * (1 + b * x) ^ 2 / x) x = (-(1 + b * x)) * (2 * b * x ^ 2 - b * x + 1) / x ^ 2 := by
  have hder : HasDerivAt (fun x ↦ (1 - x) * (1 + b * x) ^ 2 / x) _ x :=
    (((hasDerivAt_id' _).const_sub 1).fun_mul ((((hasDerivAt_id' _).const_mul b).const_add 1).fun_pow 2)).fun_div (hasDerivAt_id' _) (by positivity)
  rw [hder.deriv]
  ring

/-- The quadratic factor 2bx² − bx + 1 in the derivative of the steady-state Damköhler number equals 2b(x − 1/4)² + 1 − b/8. -/
theorem derivative_quadratic_complete_square (x b : ℝ) (hx : 0 < x) (hb : 0 < b) :
    2 * b * x ^ 2 - b * x + 1 = 2 * b * (x - 1 / 4) ^ 2 + 1 - b / 8 := by
  ring

/-- The feed value at tangency, y + y(1 + y)/(y − 1), simplifies to 2y²/(y − 1). -/
theorem tangency_feed_value_simplified (y bf : ℝ) (hy : 0 < y) (hne : y - 1 ≠ 0) (ebf : bf = 2 * y ^ 2 / (y - 1)) :
    y + y * (1 + y) / (y - 1) = bf := by
  subst ebf
  field_simp
  ring

/-- The feed value bf at tangency equals 8 plus the term 2(y − 2)²/(y − 1). -/
theorem tangency_feed_value_eq_eight_add (y bf : ℝ) (hy : 0 < y) (hne : y - 1 ≠ 0) (ebf : bf = 2 * y ^ 2 / (y - 1)) :
    bf = 8 + 2 * (y - 2) ^ 2 / (y - 1) := by
  subst ebf
  field_simp
  ring

/-- For the feed value b = bf and the pressure ratio x = y/bf, the steady-state Damköhler number is (1 + y)³/(y − 1). -/
theorem steady_state_damkohler_at_tangency (y bf : ℝ) (hy : 0 < y) (hne : y - 1 ≠ 0) (hne1 : y / bf ≠ 0) (hne2 : bf ≠ 0)
    (ebf : bf = 2 * y ^ 2 / (y - 1)) :
    (1 - y / bf) * (1 + bf * (y / bf)) ^ 2 / (y / bf) = (1 + y) ^ 3 / (y - 1) := by
  subst ebf
  field_simp
  ring

/-- The Damköhler number at tangency, (1 + y)³/(y − 1), differs from 27 by (y − 2)²(y + 7)/(y − 1). -/
theorem tangency_damkohler_sub_twenty_seven (y : ℝ) (hy : 0 < y) (hne : y - 1 ≠ 0) :
    (1 + y) ^ 3 / (y - 1) - 27 = (y - 2) ^ 2 * (y + 7) / (y - 1) := by
  field_simp
  ring

/-- The derivative of the steady-state Damköhler number with respect to x, multiplied by x/(1 + bx)², equals −1 − D(1 − bx)/(1 + bx)³. This is the slope in x of net supply minus consumption at the steady state, in units of the feed supply. -/
theorem scaled_damkohler_slope_eq_net_balance_slope (x b D : ℝ) (hx : 0 < x) (hb : 0 < b) (eD : D = (1 - x) * (1 + b * x) ^ 2 / x) :
    x / (1 + b * x) ^ 2 * deriv (fun x ↦ (1 - x) * (1 + b * x) ^ 2 / x) x = (-1) - D * (1 - b * x) / (1 + b * x) ^ 3 := by
  subst eD
  have hder : HasDerivAt (fun x ↦ (1 - x) * (1 + b * x) ^ 2 / x) _ x :=
    (((hasDerivAt_id' _).const_sub 1).fun_mul ((((hasDerivAt_id' _).const_mul b).const_add 1).fun_pow 2)).fun_div (hasDerivAt_id' _) (by positivity)
  rw [hder.deriv]
  field_simp
  ring

/-- With its denominator cleared, the steady-state balance (1 − x)(1 + bx)² − wx is the negative of the cubic b²x³ + (2b − b²)x² + (1 − 2b + w)x − 1. -/
theorem steady_balance_as_cubic (x b w : ℝ) (hx : 0 < x) (hb : 0 < b) (hw : 0 < w) :
    (1 - x) * (1 + b * x) ^ 2 - w * x = -(b ^ 2 * x ^ 3 + (2 * b - b ^ 2) * x ^ 2 + (1 - 2 * b + w) * x - 1) := by
  ring

end SteadyStatesOfAnIsothermalFlow
